import Mathlib

/-!
# Plasma potential between presheath and sheath

Cold ions of a planar argon plasma move towards a wall with constant flux, and the electrons follow a Boltzmann distribution. The potential φ is written as ψ = −eφ/Tₑ, with Tₑ the electron temperature as an energy and φ = 0 where quasineutral ions have the Bohm speed.

In the first theorem, p is ψ. Charge exchange with constant mean free path L slows the ions, and quasineutrality gives the position x, counted towards the wall, as x/L = (1 − exp(−2p))/2 − p.

The second theorem belongs to a small-ψ model in which all drag sits in one plane. Behind it, ψ rises from −k (k > 0) with zero initial slope, and (dψ/dx)² is proportional to 1 + (ψ/k)³. Here t = √(1 + ψ/k), so ψ/k = t² − 1.
-/

open Real

namespace PlasmaPotentialBetweenPresheathAndSheath

/-- For p > 0, the derivative of the quasineutral position x/L with respect to the dimensionless potential p is exp(−2p) − 1. -/
theorem deriv_quasineutral_position_wrt_potential (p : ℝ) (hp : 0 < p) :
    deriv (fun p ↦ (1 - exp ((-2) * p)) / 2 - p) p = exp ((-2) * p) - 1 := by
  have hder : HasDerivAt (fun p ↦ (1 - exp ((-2) * p)) / 2 - p) _ p :=
    ((((hasDerivAt_id' _).const_mul (-2)).exp.const_sub 1).div_const 2).fun_sub (hasDerivAt_id' _)
  rw [hder.deriv]
  ring

/-- The expression 1 + (ψ/k)³, to which the squared slope of the potential behind the collision plane is proportional, is t² times t⁴ − 3t² + 3 when ψ/k = t² − 1. -/
theorem squared_potential_slope_factorization (t : ℝ) (ht : 0 < t) :
    1 + (t ^ 2 - 1) ^ 3 = t ^ 2 * (t ^ 4 - 3 * t ^ 2 + 3) := by
  ring

end PlasmaPotentialBetweenPresheathAndSheath
